import Mathlib

/-!
# Mean and variance of a missing-contact count estimated from partial defect review

An inspection tool flags N defects on a DRAM wafer, where N is Poisson with mean xL. Each defect is independently a missing contact with probability xq. Of xm randomly drawn defects, reviewed without error, k are missing contacts. The reported count is T = N·k/xm, with mean xl = xq·xL. Corrections from wafers with N < xm are neglected, so k is binomial and independent of N. The variance of T is vform = xq²·xL + xq(1−xq)(xL²+xL)/xm, and its dispersion ratio is variance divided by mean. The factorial moments E[k] and E[k(k−1)] are f1 and f2; the raw moments E[T] and E[T²] are Mom1 and Mom2. When the Poisson mean varies between wafers about xL, xc is its relative variance (the squared relative standard deviation). The moment formulas are taken as premises.
-/

open Real

namespace MeanAndVarianceOfAMissing

/-- The relative variance of the reported count is the sum of (1−xq)(1+1/xL)/(xq·xm), from the estimated fraction, and 1/xL, from the Poisson total. -/
theorem relative_variance_eq_fraction_term_add_poisson_term (xq xL xm vform : ℝ) (hxq : 0 < xq) (hxL : 0 < xL) (hxm : 0 < xm)
    (evform : vform = xq ^ 2 * xL + xq * (1 - xq) * (xL ^ 2 + xL) / xm) :
    vform / (xq * xL) ^ 2 = (1 - xq) * (1 + 1 / xL) / (xq * xm) + 1 / xL := by
  subst evform
  field_simp
  ring

/-- The dispersion ratio of the reported count equals xq + (1−xq)(xL+1)/xm. -/
theorem dispersion_ratio_formula (xq xL xm vform : ℝ) (hxq : 0 < xq) (hxL : 0 < xL) (hxm : 0 < xm)
    (evform : vform = xq ^ 2 * xL + xq * (1 - xq) * (xL ^ 2 + xL) / xm) :
    vform / (xq * xL) = xq + (1 - xq) * (xL + 1) / xm := by
  subst evform
  field_simp

/-- The dispersion ratio equals the Poisson value 1 plus the partial-review term (1−xq)(xL+1−xm)/xm. -/
theorem dispersion_ratio_eq_one_add_review_term (xq xL xm vform : ℝ) (hxq : 0 < xq) (hxL : 0 < xL) (hxm : 0 < xm)
    (evform : vform = xq ^ 2 * xL + xq * (1 - xq) * (xL ^ 2 + xL) / xm) :
    vform / (xq * xL) = 1 + (1 - xq) * (xL + 1 - xm) / xm := by
  subst evform
  field_simp
  ring

/-- With the mean total written as xl/xq, the review size times the dispersion ratio equals (xm−1)·xq + xl/xq + 1 − xl. -/
theorem review_size_mul_dispersion_ratio_in_terms_of_mean_count (xq xm xl : ℝ) (hxq : 0 < xq) (hxm : 0 < xm) (hxl : 0 < xl) :
    xm * (xq ^ 2 * (xl / xq) + xq * (1 - xq) * ((xl / xq) ^ 2 + xl / xq) / xm) / (xq * (xl / xq)) = (xm - 1) * xq + xl / xq + 1 - xl := by
  field_simp
  ring

/-- With the raw moments of the reported count written as products of Poisson and binomial moments, Mom2 − Mom1² equals the variance expression vform. -/
theorem variance_from_factorised_moments (xq xL xm f1 Mom1 f2 Mom2 vform : ℝ) (hxq : 0 < xq) (hxL : 0 < xL) (hxm : 0 < xm)
    (ef1 : f1 = xm * xq) (eMom1 : Mom1 = xL * f1 / xm) (ef2 : f2 = xm * (xm - 1) * xq ^ 2)
    (eMom2 : Mom2 = (xL ^ 2 + xL) * (f2 + f1) / xm ^ 2)
    (evform : vform = xq ^ 2 * xL + xq * (1 - xq) * (xL ^ 2 + xL) / xm) :
    Mom2 - Mom1 ^ 2 = vform := by
  subst evform eMom2 ef2 eMom1 ef1
  field_simp
  ring

/-- If a varying defect level raises the second moment of the total to xL + (1+xc)·xL² while the mean reported count stays xq·xL, the variance of the reported count exceeds vform by xc·xL²·(xq² + xq(1−xq)/xm). -/
theorem excess_variance_from_varying_defect_level (xq xL xm xc f1 f2 vform : ℝ) (hxq : 0 < xq) (hxL : 0 < xL) (hxm : 0 < xm) (hxc : 0 < xc)
    (ef1 : f1 = xm * xq) (ef2 : f2 = xm * (xm - 1) * xq ^ 2)
    (evform : vform = xq ^ 2 * xL + xq * (1 - xq) * (xL ^ 2 + xL) / xm) :
    (xL + (1 + xc) * xL ^ 2) * (f2 + f1) / xm ^ 2 - (xq * xL) ^ 2 - vform = xc * xL ^ 2 * (xq ^ 2 + xq * (1 - xq) / xm) := by
  subst evform ef2 ef1
  field_simp
  ring

/-- At the missing-contact fraction xq = (xL+1)/(2xL+1), the crossover review size (xL+1)(1−xq)/xq, where the fraction and Poisson terms of the relative variance are equal, is the mean total xL. -/
theorem crossover_review_size_eq_mean_total_at_threshold (xL : ℝ) (hxL : 0 < xL) :
    (xL + 1) * (1 - (xL + 1) / (2 * xL + 1)) / ((xL + 1) / (2 * xL + 1)) = xL := by
  field_simp
  ring

/-- The fraction term for complete review, (1−xq)/(xq·xL), and the Poisson term 1/xL add up to 1/(xq·xL), the reciprocal of the mean number of missing contacts. -/
theorem complete_review_relative_variance_eq_inverse_mean_count (xq xL : ℝ) (hxq : 0 < xq) (hxL : 0 < xL) :
    (1 - xq) / (xq * xL) + 1 / xL = 1 / (xq * xL) := by
  field_simp
  ring

end MeanAndVarianceOfAMissing
